import Mathlib

/-!
# Critical thickness of a strained film: People–Bean level crossing and Matthews–Blakeslee scaling

An InGaN film on GaN is modelled as isotropic, with the substrate's shear modulus G and Poisson ratio nu. The misfit f is the difference of film and substrate lattice constants divided by the film's, a. The coherent film has in-plane strains −f and normal strain ez0; its elastic energy density is Ms·f².

In the People–Bean model, a strip of fixed width 2√2·a is either coherent or free of misfit strain with one screw dislocation of Burgers vector length b. x is film thickness over b; the levels cross at x = Ks·ln x.

In the Matthews–Blakeslee comparison, line spacing varies with relieved misfit, line energy is the same and lines do not interact; be is the misfit-relieving Burgers component. At film thickness t, fM is the critical misfit of this model and fP2 the square of the People–Bean one.
-/

open Real

namespace CriticalThicknessOfAStrainedFilm

/-- For in-plane strains −f and normal strain 2νf/(1 − ν), the isotropic elastic energy density equals 2G(1 + ν)/(1 − ν) · f². -/
theorem coherent_film_elastic_energy_density (G f nu ez0 : ℝ) (hG : 0 < G) (hf : 0 < f) (hnu : 0 < nu) (hne : 1 - nu ≠ 0)
    (hne1 : 1 - 2 * nu ≠ 0) (eez0 : ez0 = 2 * nu * f / (1 - nu)) :
    G * (2 * f ^ 2 + ez0 ^ 2) + 2 * G * nu / (1 - 2 * nu) / 2 * (ez0 - 2 * f) ^ 2 = 2 * G * (1 + nu) / (1 - nu) * f ^ 2 := by
  subst eez0
  field_simp
  ring

/-- The energy of the coherent strip divided by that of the screw dislocation equals (x / ln x) / Ks, where x is the film thickness in units of b. -/
theorem coherent_to_dislocated_energy_ratio (G f b a nu x Ks Ms : ℝ) (hG : 0 < G) (hf : 0 < f) (hb : 0 < b) (ha : 0 < a)
    (hnu : 0 < nu) (hx : 0 < x) (hne : 1 - nu ≠ 0) (hne1 : G * b ^ 2 / (4 * π) * log x ≠ 0)
    (hne2 : Ks ≠ 0) (hne3 : log x ≠ 0)
    (eKs : Ks = (1 - nu) / (1 + nu) * b / (16 * √2 * π * a * f ^ 2))
    (eMs : Ms = 2 * G * (1 + nu) / (1 - nu)) :
    2 * √2 * a * Ms * f ^ 2 * b * x / (G * b ^ 2 / (4 * π) * log x) = x / log x / Ks := by
  subst eMs eKs
  field_simp
  ring

/-- The derivative of x / ln x with respect to the reduced thickness x is (ln x − 1) / (ln x)². -/
theorem deriv_thickness_div_log_thickness (x : ℝ) (hx : 0 < x) (hne : log x ≠ 0) (hne1 : (log x) ^ 2 ≠ 0) :
    deriv (fun x ↦ x / log x) x = (log x - 1) / (log x) ^ 2 := by
  have hder : HasDerivAt (fun x ↦ x / log x) _ x :=
    (hasDerivAt_id' _).fun_div ((hasDerivAt_id' _).log (by positivity)) hne
  rw [hder.deriv]
  field_simp

/-- At equal film thickness, the Matthews–Blakeslee critical misfit is 2√2·a/be times the square of the People–Bean critical misfit. -/
theorem matthews_blakeslee_misfit_from_people_bean_misfit_sq (b t a be nu fM fP2 : ℝ) (hb : 0 < b) (ht : 0 < t) (ha : 0 < a) (hbe : 0 < be)
    (hnu : 0 < nu) (efM : fM = (1 - nu) / (1 + nu) * b ^ 2 * log (t / b) / (8 * π * be * t))
    (efP2 : fP2 = (1 - nu) / (1 + nu) * b ^ 2 * log (t / b) / (16 * √2 * π * a * t)) :
    fM = 2 * √2 * a / be * fP2 := by
  subst efP2 efM
  field_simp
  ring

/-- The function ln x / x, to which fM and fP2 are proportional as functions of the reduced thickness x, has the logarithmic slope −(ln x − 1) / ln x with respect to ln x. -/
theorem log_log_slope_of_log_thickness_div_thickness (x : ℝ) (hx : 0 < x) (hne : log x ≠ 0) :
    x * deriv (fun x ↦ log (log x / x)) x = (-(log x - 1)) / log x := by
  have hder : HasDerivAt (fun x ↦ log (log x / x)) _ x :=
    (((hasDerivAt_id' _).log (by positivity)).fun_div (hasDerivAt_id' _) (by positivity)).log (by positivity)
  rw [hder.deriv]
  field_simp
  ring

end CriticalThicknessOfAStrainedFilm
